import Mathlib

/-!
# Algebraic and calculus steps toward Schwartz's integral for the Bethe logarithm

The Bethe logarithm of a nonrelativistic atom with nuclear charge Z is an integral involving J(k) = Σ W/(Δ + k), summed over states with excitation energy Δ (dl) and squared momentum matrix element W; k is the photon energy in atomic units. At large k, chi is the scaled leading radial response near the nucleus, with u = √(2k)·r at radius r.

For independent 1s and 2s electrons (n = 1, 2), tau is τ = β/√(β² + 2k), with β = Z/n. J1s and J2s stand for the orbitals' contributions to J, and g1s and g2s for auxiliary functions in kJ. Nn is the Coulomb Sturmian index N = 2, 3, …, and nu is ν = nτ. Ph stands for Φ(ν) = Σ z^(N−2)/(N−ν), summed over N, with z = [(1−τ)/(1+τ)]², but enters only as a positive number.
-/

open Real

namespace AlgebraicAndCalculusStepsTowardSchwartz

/-- For positive excitation energy Δ and photon energy k, the factor 1/(Δ + k) equals 1/k − Δ/k² plus the exact remainder Δ²/[k²(Δ + k)]. -/
theorem energy_denominator_expansion_with_remainder (dl k : ℝ) (hdl : 0 < dl) (hk : 0 < k) :
    1 / (dl + k) = 1 / k - dl / k ^ 2 + dl ^ 2 / (k ^ 2 * (dl + k)) := by
  field_simp
  ring

/-- For u > 0 and the radial response χ = [1 − (1 + u)e^(−u)]/u, the derivative of −(1 − e^(−u))/u with respect to u is χ/u. -/
theorem antiderivative_of_radial_response_over_u (u chi : ℝ) (hu : 0 < u) (echi : chi = (1 - (1 + u) * exp (-u)) / u) :
    deriv (fun u ↦ (-(1 - exp (-u))) / u) u = chi / u := by
  subst echi
  have hder : HasDerivAt (fun u ↦ (-(1 - exp (-u))) / u) _ u :=
    ((hasDerivAt_id' _).fun_neg.exp.const_sub 1).fun_neg.fun_div (hasDerivAt_id' _) (by positivity)
  rw [hder.deriv]
  ring

/-- For positive Δ and k, one state's term per unit weight in the subtracted Bethe integrand, k/(Δ + k) − 1 + 2Δ/(1 + 2k), equals Δ(2Δ − 1)/[(1 + 2k)(Δ + k)]. -/
theorem subtracted_integrand_term_as_single_fraction (dl k : ℝ) (hdl : 0 < dl) (hk : 0 < k) :
    k / (dl + k) - 1 + 2 * dl / (1 + 2 * k) = dl * (2 * dl - 1) / ((1 + 2 * k) * (dl + k)) := by
  field_simp
  ring

/-- For positive N and τ with τ ≠ 1, the multiplier 2 + τ[(N − 2)/(τ − 1) − (N + 2)/(τ + 1)] in the Sturmian overlap for the 2s orbital equals 2[1 − τ(N − 2τ)/(1 − τ²)]. -/
theorem sturmian_overlap_multiplier_2s_simplifies (Nn tau : ℝ) (hNn : 0 < Nn) (htau : 0 < tau) (hne : tau - 1 ≠ 0) (hne1 : 1 - tau ^ 2 ≠ 0) :
    2 + tau * ((Nn - 2) / (tau - 1) - (Nn + 2) / (tau + 1)) = 2 * (1 - tau * (Nn - 2 * tau) / (1 - tau ^ 2)) := by
  field_simp
  ring

/-- Dividing the Sturmian weight N(N² − 1) by N − ν gives the quotient N² + νN + ν² − 1 and the remainder −ν(1 − ν²). -/
theorem sturmian_weight_polynomial_division (nu Nn : ℝ) (hnu : 0 < nu) (hNn : 0 < Nn) :
    Nn * (Nn ^ 2 - 1) = (Nn ^ 2 + nu * Nn + nu ^ 2 - 1) * (Nn - nu) - nu * (1 - nu ^ 2) := by
  ring

/-- If J1s and g1s equal the stated expressions in τ > 0 and Ph, which here stands for Φ(τ), then J1s multiplied by the scaled photon energy k/β² = (1 − τ²)/(2τ²) equals 1 − 4τ² + 2τ³·g1s. -/
theorem scaled_1s_response_in_terms_of_g1s (Ph tau J1s g1s : ℝ) (hPh : 0 < Ph) (htau : 0 < tau)
    (eJ1s : J1s = 2 * tau ^ 2 * (1 + 6 * tau + 10 * tau ^ 2 + 6 * tau ^ 3 + tau ^ 4 + 2 * tau * tau * (1 + 6 * tau + tau ^ 2) + 8 * tau ^ 2 * tau ^ 2) / (1 + tau) ^ 6 - 64 * tau ^ 5 * tau * (1 - tau ^ 2) * Ph / (1 + tau) ^ 8)
    (eg1s : g1s = 2 * (4 + 3 * tau + 4 * tau ^ 2 + tau ^ 3) / (1 + tau) ^ 4 - 16 * tau * (1 - tau) ^ 2 * Ph / (1 + tau) ^ 6) :
    (1 - tau ^ 2) / (2 * tau ^ 2) * J1s = 1 - 4 * tau ^ 2 + 2 * tau ^ 3 * g1s := by
  subst eg1s eJ1s
  field_simp
  ring

/-- If J2s and g2s equal the stated expressions in τ > 0 and Ph, which here stands for Φ(2τ), and τ ≠ 1, then J2s multiplied by the scaled photon energy k/β² = (1 − τ²)/(2τ²) equals 1 − 8τ² + 4τ³·g2s. -/
theorem scaled_2s_response_in_terms_of_g2s (Ph tau J2s g2s : ℝ) (hPh : 0 < Ph) (htau : 0 < tau) (hne : 1 - tau ^ 2 ≠ 0)
    (eJ2s : J2s = 4 * (2 * tau ^ 2 * (1 + 6 * tau + 10 * tau ^ 2 + 6 * tau ^ 3 + tau ^ 4 + 2 * (2 * tau) * tau * (1 + 6 * tau + tau ^ 2) + 8 * (2 * tau) ^ 2 * tau ^ 2) / (1 + tau) ^ 6 - 64 * tau ^ 5 * (2 * tau) * (1 - (2 * tau) ^ 2) * Ph / (1 + tau) ^ 8) - 6 * tau ^ 2 / (1 - tau ^ 2))
    (eg2s : g2s = 2 * (8 + 11 * tau - 9 * tau ^ 2 + 5 * tau ^ 3 + tau ^ 4) / (1 + tau) ^ 5 - 64 * tau * (1 - tau) * (1 - 4 * tau ^ 2) * Ph / (1 + tau) ^ 7) :
    (1 - tau ^ 2) / (2 * tau ^ 2) * J2s = 1 - 8 * tau ^ 2 + 4 * tau ^ 3 * g2s := by
  subst eg2s eJ2s
  field_simp
  ring

end AlgebraicAndCalculusStepsTowardSchwartz
